import Mathlib

/-!
# Silicide loss in a selective metal strip: dependence on tolerances and position

An etchant strips a metal film of nominal thickness h from a silicide. The film thickness varies by the relative tolerance d and the local etch rate by the relative tolerance ep, both below 1. The selectivity S, the metal rate divided by the silicide rate at the same spot, is constant. Silicide etches only once exposed. Dose is the metal thickness removable at the nominal local rate. Doses are given in units of h, silicide losses in units of h/S.

With independent variations, the strip stops when the slowest, thickest spot clears; the worst-case loss is that of the fastest, thinnest spot.

In the matched pattern, the film is thick where etching is fast: a spot has thickness h(1 + d·q) and relative rate 1 + ep·q, with −1 ≤ q ≤ 1 and d ≤ ep. The strip then stops when the spot q = −1 clears.
-/

open Real

namespace SilicideLossInASelectiveMetal

/-- The derivative of the worst-case silicide loss, in units of h/S, with respect to the thickness tolerance d is 2/(1 − ep). -/
theorem deriv_worst_case_loss_wrt_thickness_tolerance (d ep : ℝ) (hd : 0 < d) (hep : 0 < ep) (hne : 1 - ep ≠ 0) :
    deriv (fun d ↦ (1 + d) * (1 + ep) / (1 - ep) - (1 - d)) d = 2 / (1 - ep) := by
  have hder : HasDerivAt (fun d ↦ (1 + d) * (1 + ep) / (1 - ep) - (1 - d)) _ d :=
    ((((hasDerivAt_id' _).const_add 1).mul_const (1 + ep)).div_const (1 - ep)).fun_sub ((hasDerivAt_id' _).const_sub 1)
  rw [hder.deriv]
  field_simp
  ring

/-- The derivative of the worst-case silicide loss, in units of h/S, with respect to the rate tolerance ep is 2(1 + d)/(1 − ep)². -/
theorem deriv_worst_case_loss_wrt_rate_tolerance (d ep : ℝ) (hd : 0 < d) (hep : 0 < ep) (hne : 1 - ep ≠ 0) (hne1 : (1 - ep) ^ 2 ≠ 0) :
    deriv (fun ep ↦ (1 + d) * (1 + ep) / (1 - ep) - (1 - d)) ep = 2 * (1 + d) / (1 - ep) ^ 2 := by
  have hder : HasDerivAt (fun ep ↦ (1 + d) * (1 + ep) / (1 - ep) - (1 - d)) _ ep :=
    ((((hasDerivAt_id' _).const_add 1).const_mul (1 + d)).fun_div ((hasDerivAt_id' _).const_sub 1) hne).sub_const (1 - d)
  rw [hder.deriv]
  ring

/-- At a spot of the matched pattern with q > 0, the derivative of the clearing dose, in units of h, with respect to q is (d − ep)/(1 + ep·q)². -/
theorem deriv_clearing_dose_wrt_q_of_pos (d ep q : ℝ) (hd : 0 < d) (hep : 0 < ep) (hq : 0 < q) :
    deriv (fun q ↦ (1 + d * q) / (1 + ep * q)) q = (d - ep) / (1 + ep * q) ^ 2 := by
  have hder : HasDerivAt (fun q ↦ (1 + d * q) / (1 + ep * q)) _ q :=
    (((hasDerivAt_id' _).const_mul d).const_add 1).fun_div (((hasDerivAt_id' _).const_mul ep).const_add 1) (by positivity)
  rw [hder.deriv]
  ring

/-- At a spot of the matched pattern with q > 0, the derivative of the silicide loss, in units of h/S, with respect to q is (ep − d)/(1 − ep). -/
theorem deriv_matched_pattern_loss_wrt_q_of_pos (d ep q : ℝ) (hd : 0 < d) (hep : 0 < ep) (hq : 0 < q) (hne : 1 - ep ≠ 0) :
    deriv (fun q ↦ (1 + ep * q) * (1 - d) / (1 - ep) - (1 + d * q)) q = (ep - d) / (1 - ep) := by
  have hder : HasDerivAt (fun q ↦ (1 + ep * q) * (1 - d) / (1 - ep) - (1 + d * q)) _ q :=
    (((((hasDerivAt_id' _).const_mul ep).const_add 1).mul_const (1 - d)).div_const (1 - ep)).fun_sub (((hasDerivAt_id' _).const_mul d).const_add 1)
  rw [hder.deriv]
  field_simp
  ring

end SilicideLossInASelectiveMetal
